import Mathlib

/-!
# Bleaching of a diazonaphthoquinone film: absorption, quantum yield and depth profiles

Monochromatic light crosses a novolac film once, without reflection, and converts diazonaphthoquinone (DNQ). Each converted molecule leaves one product molecule; DNQ is lost in no other way and does not move. nn is the initial DNQ number density, sD and sP are the absorption cross sections of DNQ and product, aR is the resin's Napierian absorption coefficient, and q is the remaining DNQ fraction. w is the probability that a photon absorbed by DNQ converts the absorbing molecule, and y is the photon energy.

For the profiles, product and resin are transparent. There x = A·z is the scaled depth, with z the depth and A = nn·sD, and s = C·E is the scaled dose, with E the entered energy per area and C = w·sD/y. Mr is the remaining DNQ fraction, and Jr is the local irradiance divided by the entering irradiance.
-/

open Real

namespace BleachingOfADiazonaphthoquinoneFilmAbsorption

/-- The summed absorption coefficient of DNQ, product and resin equals a bleachable part nn·(sD − sP)·q plus a constant part nn·sP + aR. -/
theorem absorption_coefficient_splits_into_bleachable_and_constant_part (nn sD sP aR q : ℝ) (hnn : 0 < nn) (hsD : 0 < sD) (hsP : 0 < sP) (haR : 0 < aR)
    (hq : 0 < q) :
    sD * nn * q + sP * nn * (1 - q) + aR = nn * (sD - sP) * q + nn * sP + aR := by
  ring

/-- With an absorbing product, the bleachable coefficient is A = nn·(sD − sP) and the rate parameter is C = w·sD/y. The yield formula for a transparent product, C·nn·y/A, then gives the quantum yield w divided by 1 − sP/sD. -/
theorem transparent_product_yield_formula_with_absorbing_product (nn sD sP w y : ℝ) (hnn : 0 < nn) (hsD : 0 < sD) (hsP : 0 < sP) (hw : 0 < w) (hy : 0 < y)
    (hne : nn * (sD - sP) ≠ 0) (hne1 : 1 - sP / sD ≠ 0) :
    w * sD / y * nn * y / (nn * (sD - sP)) = w / (1 - sP / sD) := by
  field_simp

/-- The derivative of log(exp x + exp s − 1) with respect to the scaled depth x is the remaining DNQ fraction Mr = exp x / (exp x + exp s − 1). -/
theorem depth_derivative_of_potential_is_remaining_fraction (x s Mr : ℝ) (hx : 0 < x) (hs : 0 < s) (hne : exp x + exp s - 1 ≠ 0)
    (eMr : Mr = exp x / (exp x + exp s - 1)) :
    deriv (fun x ↦ log (exp x + exp s - 1)) x = Mr := by
  subst eMr
  have hder : HasDerivAt (fun x ↦ log (exp x + exp s - 1)) _ x :=
    (((hasDerivAt_id' _).exp.add_const (exp s)).sub_const 1).log hne
  rw [hder.deriv]
  ring

/-- The derivative of log(exp x + exp s − 1) with respect to the scaled dose s is the relative irradiance Jr = exp s / (exp x + exp s − 1). -/
theorem dose_derivative_of_potential_is_relative_irradiance (x s Jr : ℝ) (hx : 0 < x) (hs : 0 < s) (hne : exp x + exp s - 1 ≠ 0)
    (eJr : Jr = exp s / (exp x + exp s - 1)) :
    deriv (fun s ↦ log (exp x + exp s - 1)) s = Jr := by
  subst eJr
  have hder : HasDerivAt (fun s ↦ log (exp x + exp s - 1)) _ s :=
    (((hasDerivAt_id' _).exp.const_add (exp x)).sub_const 1).log hne
  rw [hder.deriv]
  ring

/-- The derivative of the remaining DNQ fraction with respect to the scaled dose s is −Jr·Mr. -/
theorem remaining_fraction_satisfies_bleaching_equation (x s Jr Mr : ℝ) (hx : 0 < x) (hs : 0 < s) (hne : exp x + exp s - 1 ≠ 0)
    (eJr : Jr = exp s / (exp x + exp s - 1)) (eMr : Mr = exp x / (exp x + exp s - 1)) :
    deriv (fun s ↦ exp x / (exp x + exp s - 1)) s = (-Jr) * Mr := by
  subst eMr eJr
  have hder : HasDerivAt (fun s ↦ exp x / (exp x + exp s - 1)) _ s :=
    (hasDerivAt_const _ (exp x)).fun_div (((hasDerivAt_id' _).exp.const_add (exp x)).sub_const 1) hne
  rw [hder.deriv]
  field_simp
  ring

/-- The derivative of the relative irradiance with respect to the scaled depth x is −Mr·Jr. -/
theorem relative_irradiance_satisfies_attenuation_equation (x s Jr Mr : ℝ) (hx : 0 < x) (hs : 0 < s) (hne : exp x + exp s - 1 ≠ 0)
    (eJr : Jr = exp s / (exp x + exp s - 1)) (eMr : Mr = exp x / (exp x + exp s - 1)) :
    deriv (fun x ↦ exp s / (exp x + exp s - 1)) x = (-Mr) * Jr := by
  subst eMr eJr
  have hder : HasDerivAt (fun x ↦ exp s / (exp x + exp s - 1)) _ x :=
    (hasDerivAt_const _ (exp s)).fun_div (((hasDerivAt_id' _).exp.add_const (exp s)).sub_const 1) hne
  rw [hder.deriv]
  field_simp
  ring

/-- At zero dose, the formula for the remaining DNQ fraction gives 1 at every scaled depth x > 0. -/
theorem remaining_fraction_is_one_at_zero_dose (x : ℝ) (hx : 0 < x) (hne : exp x + exp 0 - 1 ≠ 0) :
    exp x / (exp x + exp 0 - 1) = 1 := by
  norm_num

/-- At zero depth, the formula for the relative irradiance gives 1 for every scaled dose s > 0. -/
theorem relative_irradiance_is_one_at_entrance (s : ℝ) (hs : 0 < s) (hne : exp 0 + exp s - 1 ≠ 0) :
    exp s / (exp 0 + exp s - 1) = 1 := by
  norm_num

/-- For scaled depth x and scaled dose s, the difference between exp(x + s) and exp x + exp s − 1 is the product (exp x − 1)·(exp s − 1). -/
theorem exp_depth_plus_dose_difference_factors (x s : ℝ) (hx : 0 < x) (hs : 0 < s) :
    exp (x + s) - (exp x + exp s - 1) = (exp x - 1) * (exp s - 1) := by
  simp only [Real.exp_add, Real.exp_sub, Real.exp_neg]
  field_simp
  ring

end BleachingOfADiazonaphthoquinoneFilmAbsorption
